import Mathlib

/-!
# Charging current and interface potential on a linear potential ramp

An electrode interface with constant double-layer capacitance C lies in series with a constant resistance r. The applied potential rises at the constant rate v.

In the first theorem the ramp is the positive-going half-cycle of a periodic triangular sweep, and all the current charges the double layer. Here t is the time since the turning point, T the duration of the half-cycle, tau the time constant (resistance times capacitance), and i0 the charging current at time t.

In the second theorem a constant conductance G lies across the interface, parallel to C. The applied potential at time t is v·t, and phi is the potential across the interface at time t, in the form it takes after the starting transient.
-/

open Real

namespace ChargingCurrentAndInterfacePotentialOn

/-- On the positive-going half-cycle, the charging current i0 satisfies the differential equation tau · di0/dt + i0 = v · C. -/
theorem periodic_charging_current_satisfies_ramp_equation (t T tau v C i0 : ℝ) (ht : 0 < t) (hT : 0 < T) (htau : 0 < tau) (hv : 0 < v) (hC : 0 < C)
    (ei0 : i0 = v * C * (1 - 2 * exp ((-t) / tau) / (1 + exp ((-T) / tau)))) :
    tau * deriv (fun t ↦ v * C * (1 - 2 * exp ((-t) / tau) / (1 + exp ((-T) / tau)))) t + i0 = v * C := by
  subst ei0
  have hder : HasDerivAt (fun t ↦ v * C * (1 - 2 * exp ((-t) / tau) / (1 + exp ((-T) / tau)))) _ t :=
    (((((hasDerivAt_id' _).fun_neg.div_const tau).exp.const_mul 2).div_const (1 + exp ((-T) / tau))).const_sub 1).const_mul (v * C)
  rw [hder.deriv]
  field_simp
  ring

/-- With a conductance G across the interface, the potential phi satisfies the voltage balance r · C · dphi/dt + (1 + r · G) · phi = v · t. -/
theorem leaky_interface_potential_satisfies_voltage_balance (t v C r G phi : ℝ) (ht : 0 < t) (hv : 0 < v) (hC : 0 < C) (hr : 0 < r) (hG : 0 < G)
    (ephi : phi = v * t / (1 + r * G) - r * C * v / (1 + r * G) ^ 2) :
    r * C * deriv (fun t ↦ v * t / (1 + r * G) - r * C * v / (1 + r * G) ^ 2) t + (1 + r * G) * phi = v * t := by
  subst ephi
  have hder : HasDerivAt (fun t ↦ v * t / (1 + r * G) - r * C * v / (1 + r * G) ^ 2) _ t :=
    (((hasDerivAt_id' _).const_mul v).div_const (1 + r * G)).sub_const (r * C * v / (1 + r * G) ^ 2)
  rw [hder.deriv]
  field_simp
  ring

end ChargingCurrentAndInterfacePotentialOn
